import Mathlib

/-!
# Dopant diffusion in silicon under nitridation: interstitial fraction and steady-state defect balance

Nitridation of silicon changes the concentrations of self-interstitials and vacancies, which carry dopant diffusion. sI and sV are these concentrations, time-averaged and divided by their equilibrium values C_I* and C_V*. Assume dilute dopant–defect pairs in local equilibrium, uniform defect concentrations and a uniform, unchanged Fermi level. The time-averaged diffusivity relative to an inert anneal is then rr = q·sI + (1−q)·sV, where q is the interstitial fraction of the equilibrium diffusivity. Thus q = (sV−rr)/(sV−sI).

In a steady-state model, nitridation injects vacancies at rate g per volume and removes interstitials with rate constant e. Other sinks restore equilibrium with rate constants k_I and k_V, and k is the recombination constant. With w = e/k_I, pV = k·C_I*/k_V, pI = k·C_V*/k_I and G = g/(k_V·C_V*), the balances are G − (sV−1) = pV·(sI·sV−1) for vacancies and 1 − (1+w)·sI = pI·(sI·sV−1) for interstitials.
-/

open Real

namespace DopantDiffusionInSiliconUnderNitridation

/-- For positive sI, sV and rr with sV ≠ sI, the derivative of the interstitial fraction (sV − rr)/(sV − sI) with respect to sV, at fixed sI and rr, is (rr − sI)/(sV − sI)². -/
theorem deriv_interstitial_fraction_wrt_vacancy_ratio (sI sV rr : ℝ) (hsI : 0 < sI) (hsV : 0 < sV) (hrr : 0 < rr) (hne : sV - sI ≠ 0)
    (hne1 : (sV - sI) ^ 2 ≠ 0) :
    deriv (fun sV ↦ (sV - rr) / (sV - sI)) sV = (rr - sI) / (sV - sI) ^ 2 := by
  have hder : HasDerivAt (fun sV ↦ (sV - rr) / (sV - sI)) _ sV :=
    ((hasDerivAt_id' _).sub_const rr).fun_div ((hasDerivAt_id' _).sub_const sI) hne
  rw [hder.deriv]
  ring

/-- For positive sI, sV and rr with sV ≠ sI, the derivative of the interstitial fraction (sV − rr)/(sV − sI) with respect to sI, at fixed sV and rr, is (sV − rr)/(sV − sI)². -/
theorem deriv_interstitial_fraction_wrt_interstitial_ratio (sI sV rr : ℝ) (hsI : 0 < sI) (hsV : 0 < sV) (hrr : 0 < rr) (hne : sV - sI ≠ 0)
    (hne1 : (sV - sI) ^ 2 ≠ 0) :
    deriv (fun sI ↦ (sV - rr) / (sV - sI)) sI = (sV - rr) / (sV - sI) ^ 2 := by
  have hder : HasDerivAt (fun sI ↦ (sV - rr) / (sV - sI)) _ sI :=
    (hasDerivAt_const _ (sV - rr)).fun_div ((hasDerivAt_id' _).const_sub sV) hne
  rw [hder.deriv]
  ring

/-- For positive sV, w and pI, inserting the steady-state interstitial ratio sI = (1 + pI)/(1 + w + pI·sV) into sI·sV − 1 gives (sV − 1 − w)/(1 + w + pI·sV). -/
theorem steady_state_defect_product_minus_one (sV w pI : ℝ) (hsV : 0 < sV) (hw : 0 < w) (hpI : 0 < pI) :
    (1 + pI) / (1 + w + pI * sV) * sV - 1 = (sV - 1 - w) / (1 + w + pI * sV) := by
  field_simp
  ring

/-- With sI eliminated, the dimensionless net loss of vacancies to sinks and recombination is sV − 1 + pV·(sV − 1 − w)/(1 + w + pI·sV). For positive sV, w, pV and pI, its derivative with respect to sV is 1 + pV·(1 + w)·(1 + pI)/(1 + w + pI·sV)². -/
theorem deriv_net_vacancy_loss_wrt_vacancy_ratio (sV w pV pI : ℝ) (hsV : 0 < sV) (hw : 0 < w) (hpV : 0 < pV) (hpI : 0 < pI) :
    deriv (fun sV ↦ sV - 1 + pV * (sV - 1 - w) / (1 + w + pI * sV)) sV = 1 + pV * (1 + w) * (1 + pI) / (1 + w + pI * sV) ^ 2 := by
  have hder : HasDerivAt (fun sV ↦ sV - 1 + pV * (sV - 1 - w) / (1 + w + pI * sV)) _ sV :=
    ((hasDerivAt_id' _).sub_const 1).fun_add (((((hasDerivAt_id' _).sub_const 1).sub_const w).const_mul pV).fun_div (((hasDerivAt_id' _).const_mul pI).const_add (1 + w)) (by positivity))
  rw [hder.deriv]
  ring

/-- For positive sV and q, the expression q/sV + (1 − q)·sV − 1, which is the relative diffusivity change rr − 1 at the mass-action value sI = 1/sV, equals (sV − 1)·((1 − q)·sV − q)/sV. -/
theorem diffusivity_change_factorization_at_mass_action (sV q : ℝ) (hsV : 0 < sV) (hq : 0 < q) :
    q / sV + (1 - q) * sV - 1 = (sV - 1) * ((1 - q) * sV - q) / sV := by
  field_simp
  ring

end DopantDiffusionInSiliconUnderNitridation
